# Equally Weighted Valley Mobilities Related by a Cubic Point Group Average to an Isotropic Tensor

Q: In n-type silicon the electrons sit in ellipsoidal valleys. Each valley responds differently along its axis and across it, yet the unstrained crystal has a single scalar mobility. I doubt that a statement about averaging matrices captures this. What is a valley in it?

A: A valley is a unit axis $n$ with two tensors of the same shape, $bI+(a-b)nn^T$, where $a$ is the component along $n$ and $b$ the one across it. The mass tensor $W$ has components $m_l,m_t$, and the relaxation-time tensor $T$ has $\tau_l,\tau_t$. The other valleys have axes $Rn$, with $R$ running through a finite group $G$ of orthogonal matrices.

In Lean 4 with Mathlib:

```lean
import Mathlib

open Matrix

namespace HerringVogt

noncomputable section

local notation "M₃" => Matrix (Fin 3) (Fin 3) ℝ
```

The group must contain two particular rotations, $D=\mathrm{diag}(1,-1,-1)$ and the cyclic permutation $C$ of the axes.

```lean
/-- The twofold rotation about the x axis, diag(1, -1, -1). -/
def twofold : M₃ := !![1, 0, 0; 0, -1, 0; 0, 0, -1]

/-- The cyclic permutation of the coordinate axes, x to y to z to x. -/
def threefold : M₃ := !![0, 0, 1; 1, 0, 0; 0, 1, 0]

/-- A finite set of orthogonal matrices closed under multiplication. -/
structure IsPointGroup (G : Finset M₃) : Prop where
  orth : ∀ R ∈ G, Rᵀ * R = 1
  mul_mem : ∀ Q ∈ G, ∀ R ∈ G, Q * R ∈ G
```

Q: `IsPointGroup` mentions neither the identity nor inverses.

A: For a nonempty finite set of orthogonal matrices, closure under products supplies both. Reflections and inversion are allowed. The average and the valley tensors are then defined as follows; `M₃` means real 3×3 matrices.

```lean
/-- The average of the rotated tensors `R M Rᵀ` over a nonempty finite set `G`. -/
def valleyAverage (G : Finset M₃) (M : M₃) : M₃ :=
  (G.card : ℝ)⁻¹ • ∑ R ∈ G, R * M * Rᵀ

/-- The tensor `b I + (a - b) n nᵀ`, with longitudinal component `a` and transverse
component `b` relative to a unit axis `n`. -/
def axial (a b : ℝ) (n : Fin 3 → ℝ) : M₃ :=
  b • (1 : M₃) + (a - b) • vecMulVec n n
```

Q: Why should the average be isotropic? Show me by hand first.

A: Write $A=|G|^{-1}\sum_{R\in G}RMR^T$ for any real $M$, symmetric or not. For $Q\in G$,
$$QAQ^T=|G|^{-1}\sum_{R\in G}(QR)M(QR)^T=A,$$
because $R\mapsto QR$ is injective from the finite set $G$ to itself and so only reorders the sum. In the proof, `hinj` cancels $Q$ using $Q^TQ=I$, and `himg` gets the permutation by counting elements.

```lean
/-- The average over a point group is unchanged by every operation of the group. -/
theorem average_invariant {G : Finset M₃} (hG : IsPointGroup G) (M : M₃)
    {Q : M₃} (hQ : Q ∈ G) :
    Q * valleyAverage G M * Qᵀ = valleyAverage G M := by
  classical
  have hinj : Function.Injective (fun R : M₃ => Q * R) := by
    intro A B hAB
    have h : Q * A = Q * B := hAB
    calc A = Qᵀ * (Q * A) := by rw [← Matrix.mul_assoc, hG.orth Q hQ, Matrix.one_mul]
      _ = Qᵀ * (Q * B) := by rw [h]
      _ = B := by rw [← Matrix.mul_assoc, hG.orth Q hQ, Matrix.one_mul]
  -- left multiplication by `Q` permutes the group
  have himg : G.image (fun R : M₃ => Q * R) = G :=
    Finset.eq_of_subset_of_card_le
      (Finset.image_subset_iff.2 fun R hR => hG.mul_mem Q hQ R hR)
      (Finset.card_image_of_injective G hinj).ge
  have hsum : Q * (∑ R ∈ G, R * M * Rᵀ) * Qᵀ = ∑ R ∈ G, R * M * Rᵀ := by
    calc Q * (∑ R ∈ G, R * M * Rᵀ) * Qᵀ
        = ∑ R ∈ G, (Q * R) * M * (Q * R)ᵀ := by
          rw [Finset.mul_sum, Finset.sum_mul]
          refine Finset.sum_congr rfl fun R _ => ?_
          rw [Matrix.transpose_mul]
          simp only [Matrix.mul_assoc]
      _ = ∑ R ∈ G.image (fun R : M₃ => Q * R), R * M * Rᵀ := by
          rw [Finset.sum_image hinj.injOn]
      _ = ∑ R ∈ G, R * M * Rᵀ := by rw [himg]
  rw [valleyAverage, mul_smul_comm, smul_mul_assoc, hsum]
```

The trace survives too: $\mathrm{tr}(RMR^T)=\mathrm{tr}(R^TRM)=\mathrm{tr}\,M$ for each term, hence $\mathrm{tr}\,A=\mathrm{tr}\,M$.

```lean
/-- Averaging over a nonempty point group preserves the trace. -/
theorem trace_average {G : Finset M₃} (hG : IsPointGroup G) (hne : G.Nonempty) (M : M₃) :
    trace (valleyAverage G M) = trace M := by
  have hc : (G.card : ℝ) ≠ 0 := Nat.cast_ne_zero.mpr hne.card_pos.ne'
  have h : ∀ R ∈ G, trace (R * M * Rᵀ) = trace M := fun R hR => by
    rw [Matrix.trace_mul_comm, ← Matrix.mul_assoc, hG.orth R hR, Matrix.one_mul]
  rw [valleyAverage, Matrix.trace_smul, Matrix.trace_sum, Finset.sum_congr rfl h,
    Finset.sum_const, nsmul_eq_mul, smul_eq_mul, ← mul_assoc, inv_mul_cancel₀ hc, one_mul]
```

Now number the coordinates 0, 1, 2. Invariance under $D$ flips the signs of $A_{01},A_{02},A_{10},A_{20}$, so these vanish. Invariance under $C$ gives $A_{11}=A_{00}$, $A_{22}=A_{11}$, $A_{12}=A_{01}=0$ and $A_{21}=A_{10}=0$. What remains is $A=(\mathrm{tr}\,A/3)I$. The proof reads off exactly these eight entries, and `linarith` finishes each component.

```lean
/-- A tensor invariant under the twofold rotation and the cyclic permutation of the axes
is a multiple of the identity. -/
theorem isotropic_of_invariant {A : M₃} (h2 : twofold * A * twofoldᵀ = A)
    (h3 : threefold * A * threefoldᵀ = A) : A = (trace A / 3) • (1 : M₃) := by
  have e2 := fun i j => congrFun (congrFun h2 i) j
  have e3 := fun i j => congrFun (congrFun h3 i) j
  -- the twofold rotation removes the elements coupling x to y and z
  have a01 := e2 0 1
  have a02 := e2 0 2
  have a10 := e2 1 0
  have a20 := e2 2 0
  -- the threefold rotation carries these zeros on and equates the diagonal
  have b11 := e3 1 1
  have b22 := e3 2 2
  have b12 := e3 1 2
  have b21 := e3 2 1
  simp only [Matrix.mul_apply, Matrix.transpose_apply, Fin.sum_univ_three]
    at a01 a02 a10 a20 b11 b22 b12 b21
  simp [twofold] at a01 a02 a10 a20
  simp [threefold] at b11 b22 b12 b21
  ext i j
  fin_cases i <;> fin_cases j <;> simp [Matrix.trace, Fin.sum_univ_three] <;> linarith
```

Putting the three facts together gives $A=(\mathrm{tr}\,M/3)I$.

```lean
/-- Averaging any tensor over a point group that contains the twofold rotation and the
cyclic permutation gives one third of its trace times the identity. -/
theorem valleyAverage_isotropic {G : Finset M₃} (hG : IsPointGroup G)
    (h2 : twofold ∈ G) (h3 : threefold ∈ G) (M : M₃) :
    valleyAverage G M = (trace M / 3) • (1 : M₃) := by
  have h := isotropic_of_invariant (average_invariant hG M h2) (average_invariant hG M h3)
  rwa [trace_average hG ⟨_, h2⟩] at h
```

Q: That is symmetry. Where do the masses enter? You could have written $e\tau/m$ into the answer by definition.

A: The mobility $\mu$ is instead constrained by $W\mu=eT$, with $e$ the signed carrier charge; for electrons the mobility usually quoted is therefore $-\mu$. This is the postulated physics: in a steady field $E$, the drift momentum $Wv$ equals the momentum $eTE$ gained over the relaxation time, and $v=\mu E$.

To solve it, set $P=nn^T$. Since $n\cdot n=1$, $P^2=P$, and
$$W=m_lP+m_t(I-P),\qquad T=\tau_lP+\tau_t(I-P).$$
The cross terms $P(I-P)$ vanish, so such tensors multiply component by component. For nonzero masses $W^{-1}=P/m_l+(I-P)/m_t$, and therefore
$$\mu=\frac{e\tau_l}{m_l}P+\frac{e\tau_t}{m_t}(I-P).$$

The multiplication rule is `axial_mul`, whose `hP` is $P^2=P$.

```lean
/-- Axial tensors about a common unit axis multiply component by component. -/
theorem axial_mul {n : Fin 3 → ℝ} (hn : n ⬝ᵥ n = 1) (a b c d : ℝ) :
    axial a b n * axial c d n = axial (a * c) (b * d) n := by
  have hP : vecMulVec n n * vecMulVec n n = vecMulVec n n := by
    simp only [dotProduct, Fin.sum_univ_three] at hn
    ext i j
    simp only [Matrix.mul_apply, vecMulVec_apply, Fin.sum_univ_three]
    linear_combination n i * n j * hn
  simp only [axial, add_mul, mul_add, smul_mul_assoc, mul_smul_comm, one_mul, mul_one, hP]
  module
```

Rotation moves only the axis: $RIR^T=I$ and $Rnn^TR^T=(Rn)(Rn)^T$.

```lean
/-- Rotating an axial tensor by an orthogonal matrix rotates its axis. -/
theorem axial_rotate {R : M₃} (hR : Rᵀ * R = 1) (a b : ℝ) (n : Fin 3 → ℝ) :
    R * axial a b n * Rᵀ = axial a b (R *ᵥ n) := by
  have hR' : R * Rᵀ = 1 := mul_eq_one_comm.mp hR
  have hP : R * vecMulVec n n * Rᵀ = vecMulVec (R *ᵥ n) (R *ᵥ n) := by
    ext i j
    simp only [Matrix.mul_apply, vecMulVec_apply, Matrix.mulVec, dotProduct,
      Matrix.transpose_apply, Fin.sum_univ_three]
    ring
  simp only [axial, mul_add, add_mul, mul_smul_comm, smul_mul_assoc, mul_one, hR', hP]
```

The next theorem is the solution for $\mu$, in both directions. The forward direction multiplies by the inverse mass tensor; the reverse substitutes the answer back.

```lean
/-- For nonzero masses, the balance (mass tensor) μ = e (relaxation-time tensor) holds
exactly when μ is axial with components `e τl / ml` and `e τt / mt`. -/
theorem mobility_iff {n : Fin 3 → ℝ} (hn : n ⬝ᵥ n = 1) {ml mt : ℝ} (hl : ml ≠ 0)
    (ht : mt ≠ 0) (e τl τt : ℝ) (μ : M₃) :
    axial ml mt n * μ = e • axial τl τt n ↔ μ = axial (e * τl / ml) (e * τt / mt) n := by
  constructor
  · intro h
    have h1 : axial 1 1 n = 1 := by simp [axial]
    -- invert the mass tensor component by component
    calc μ = axial (1 / ml) (1 / mt) n * (axial ml mt n * μ) := by
          rw [← mul_assoc, axial_mul hn, one_div_mul_cancel hl, one_div_mul_cancel ht,
            h1, one_mul]
      _ = axial (1 / ml) (1 / mt) n * (e • axial τl τt n) := by rw [h]
      _ = axial (e * τl / ml) (e * τt / mt) n := by
          rw [mul_smul_comm, axial_mul hn]
          simp only [axial]
          module
  · rintro rfl
    have h1 : ml * (e * τl / ml) = e * τl := by field_simp
    have h2 : mt * (e * τt / mt) = e * τt := by field_simp
    rw [axial_mul hn, h1, h2]
    simp only [axial]
    module
```

Q: And the final statement, in words?

A: Suppose that for every $R\in G$ the matrix $\mu_R$ satisfies the balance for the valley with axis $Rn$. Then
$$\frac1{|G|}\sum_{R\in G}\mu_R=\frac e3\left(\frac{\tau_l}{m_l}+\frac{2\tau_t}{m_t}\right)I.$$
By hand, $Rn$ is again a unit vector, so the balance gives $\mu_R=R\mu_1R^T$, where $\mu_1$ is the mobility for axis $n$. Its trace is $e\tau_l/m_l+2e\tau_t/m_t$, because $\mathrm{tr}\,P=1$ and $\mathrm{tr}(I-P)=2$. One third of that is the coefficient. In the proof these two steps are `hrot` and `htr`.

```lean
/-- Herring-Vogt valley sum, for a point group containing the twofold rotation and the cyclic
permutation, a unit axis `n` and nonzero masses: if, for every `R` in the group, the valley with
axis `R n` has mobility `μ R` fixed by its mass and relaxation-time tensors, the mean mobility over
the group is `(e/3)(τl/ml + 2 τt/mt)` times the identity. -/
theorem herring_vogt {G : Finset M₃} (hG : IsPointGroup G) (h2 : twofold ∈ G)
    (h3 : threefold ∈ G) {n : Fin 3 → ℝ} (hn : n ⬝ᵥ n = 1) {ml mt : ℝ} (hl : ml ≠ 0)
    (ht : mt ≠ 0) (e τl τt : ℝ) (μ : M₃ → M₃)
    (hμ : ∀ R ∈ G, axial ml mt (R *ᵥ n) * μ R = e • axial τl τt (R *ᵥ n)) :
    (G.card : ℝ)⁻¹ • ∑ R ∈ G, μ R = (e / 3 * (τl / ml + 2 * (τt / mt))) • (1 : M₃) := by
  -- each valley mobility is a rotated copy of the one with axis `n`
  have hrot : ∀ R ∈ G, μ R = R * axial (e * τl / ml) (e * τt / mt) n * Rᵀ := fun R hR => by
    have hu : (R *ᵥ n) ⬝ᵥ (R *ᵥ n) = 1 := by
      rw [Matrix.dotProduct_mulVec, ← Matrix.mulVec_transpose, Matrix.mulVec_mulVec,
        hG.orth R hR, Matrix.one_mulVec, hn]
    rw [axial_rotate (hG.orth R hR)]
    exact (mobility_iff hu hl ht e τl τt (μ R)).mp (hμ R hR)
  have htr : ∀ a b : ℝ, trace (axial a b n) = a + 2 * b := fun a b => by
    simp only [dotProduct, Fin.sum_univ_three] at hn
    simp only [axial, Matrix.trace, Matrix.diag_apply, Matrix.add_apply, Matrix.smul_apply,
      Matrix.one_apply_eq, vecMulVec_apply, Fin.sum_univ_three, smul_eq_mul]
    linear_combination (a - b) * hn
  have h := valleyAverage_isotropic hG h2 h3 (axial (e * τl / ml) (e * τt / mt) n)
  rw [valleyAverage, htr] at h
  rw [Finset.sum_congr rfl hrot, h]
  congr 1
  ring
```

Q: The sum runs over group elements, but silicon has six valleys, not one per operation.

A: Several operations can lead to the same axis, but every axis in the set is reached equally often. The group mean is therefore the mean over distinct valleys with equal populations.

Q: Do you need both rotations?

A: For a result that covers every axis $n$, neither hypothesis can simply be dropped. Keep only $D$: take $G=\{I,D\}$ and $n=(1,0,0)$, with $e=\tau_l=\tau_t=m_t=1$ and $m_l=2$. Both operations leave $n$ fixed, so the mean is $\mathrm{diag}(1/2,1,1)$, while the formula would give $(5/6)I$. Keep only $C$: take $G=\{I,C,C^2\}$ and $n=(1,1,1)/\sqrt3$ with the same constants. All three operations leave $n$ fixed, so the mean is $I-\tfrac12nn^T$, again not a multiple of $I$. For particular axes less can suffice: with $n=(1,0,0)$, as in silicon, this second group already gives $(5/6)I$.

Q: Does any finite set meet all the conditions?

A: The orthogonal matrices with integer entries do; they are the symmetries of a cube.

```lean
/-- The orthogonal matrices with integer entries. -/
def cubicSet : Set M₃ :=
  {R | Rᵀ * R = 1 ∧ ∃ A : Matrix (Fin 3) (Fin 3) ℤ, R = A.map (fun z : ℤ => (z : ℝ))}
```

Each column has unit length, so every entry is $-1$, $0$ or $1$, and only finitely many such matrices exist.

```lean
/-- There are finitely many orthogonal matrices with integer entries. -/
theorem cubicSet_finite : cubicSet.Finite := by
  have h := Set.Finite.pi' (fun _ : Fin 3 =>
    Set.Finite.pi' (fun _ : Fin 3 => Set.finite_Icc (-1 : ℤ) 1))
  refine (h.image (fun A => (Matrix.of A).map (fun z : ℤ => (z : ℝ)))).subset ?_
  rintro R ⟨hR, A, rfl⟩
  refine ⟨A, fun i j => ?_, rfl⟩
  -- columns have unit length, so no entry exceeds one in size
  have hs : ∑ k, (A k j : ℝ) * (A k j : ℝ) = 1 := by
    have := congrFun (congrFun hR j) j
    simpa only [Matrix.mul_apply, Matrix.transpose_apply, Matrix.map_apply,
      Matrix.one_apply_eq] using this
  have hle : (A i j : ℝ) * (A i j : ℝ) ≤ 1 := by
    rw [← hs]
    exact Finset.single_le_sum (f := fun k => (A k j : ℝ) * (A k j : ℝ))
      (fun k _ => mul_self_nonneg _) (Finset.mem_univ i)
  have hz : A i j * A i j ≤ 1 := by exact_mod_cast hle
  exact Set.mem_Icc.mpr ⟨by nlinarith, by nlinarith⟩
```

A product of two of them is again orthogonal with integer entries, and $D$ and $C$ are visibly among them.

```lean
/-- The orthogonal matrices with integer entries form a point group containing the twofold
rotation and the cyclic permutation. -/
theorem cubicGroup_witness :
    IsPointGroup cubicSet_finite.toFinset ∧ twofold ∈ cubicSet_finite.toFinset ∧
      threefold ∈ cubicSet_finite.toFinset := by
  refine ⟨⟨fun R hR => ?_, fun Q hQ R hR => ?_⟩, ?_, ?_⟩
  · exact ((Set.Finite.mem_toFinset _).mp hR).1
  · obtain ⟨hQ1, A, hA⟩ := (Set.Finite.mem_toFinset _).mp hQ
    obtain ⟨hR1, B, hB⟩ := (Set.Finite.mem_toFinset _).mp hR
    refine (Set.Finite.mem_toFinset _).mpr ⟨?_, A * B, ?_⟩
    · calc (Q * R)ᵀ * (Q * R) = Rᵀ * (Qᵀ * Q) * R := by
            rw [Matrix.transpose_mul]
            simp only [Matrix.mul_assoc]
        _ = 1 := by rw [hQ1, Matrix.mul_one, hR1]
    · rw [hA, hB]
      ext i j
      simp [Matrix.mul_apply]
  · refine (Set.Finite.mem_toFinset _).mpr ⟨?_, !![1, 0, 0; 0, -1, 0; 0, 0, -1], ?_⟩
    · ext i j
      fin_cases i <;> fin_cases j <;> simp [twofold, Matrix.mul_apply, Fin.sum_univ_three]
    · ext i j
      fin_cases i <;> fin_cases j <;> simp [twofold]
  · refine (Set.Finite.mem_toFinset _).mpr ⟨?_, !![0, 0, 1; 1, 0, 0; 0, 1, 0], ?_⟩
    · ext i j
      fin_cases i <;> fin_cases j <;> simp [threefold, Matrix.mul_apply, Fin.sum_univ_three]
    · ext i j
      fin_cases i <;> fin_cases j <;> simp [threefold]

end

end HerringVogt
```

```lean
#print axioms HerringVogt.valleyAverage_isotropic
#print axioms HerringVogt.herring_vogt
```

```
'HerringVogt.valleyAverage_isotropic' depends on axioms: [propext, Classical.choice, Quot.sound]
'HerringVogt.herring_vogt' depends on axioms: [propext, Classical.choice, Quot.sound]
```

Q: Then how much of Herring and Vogt's transport theory is here?

A: The symmetry sum over valleys, with $\tau_l$ and $\tau_t$ given as constants. Their derivation from scattering rates, their energy dependence and the thermal average over carriers are absent, as are magnetic fields. Strain, which can populate the valleys unequally, is left out too. The masses need only be nonzero; positivity is a physical restriction that you add.

Within those limits, the result turns the band masses from an electronic-structure calculation, together with constant axial relaxation times for one valley, into the scalar mobility of a cubic crystal whose carriers equally populate one set of symmetry-related valleys.
